import Mathlib

/-!
# Diffusion and reaction in a porous gas-sensing film

A porous, isothermal film of thickness h lies on an impermeable substrate. Gas diffuses in with diffusivity D and is consumed with first-order rate constant K. The local conductivity is σ₀(1 + bc), with c the pore concentration and b > 0; the layers conduct in parallel.

th is the Thiele modulus h√(K/D), and xi is the height above the substrate divided by h. The steady profile is c/c_s = cosh(th·xi)/cosh(th), with c_s the surface concentration. Its thickness average is a = tanh(th)/th. With y = b·c_s, the conductance relative to its gas-free value is G/G₀ = 1 + a·y, and the response is S = a·y.

Gs = √(KD)/k_g, where k_g is the gas-side mass-transfer coefficient. The surface flux balance gives c_s = c∞/(1 + Gs·tanh(th)), with c∞ the distant concentration.
-/

open Real

namespace DiffusionAndReactionInAPorous

/-- The concentration profile cosh(th·xi)/cosh(th) has zero derivative with respect to xi at xi = 0, which is the no-flux condition at the substrate. -/
theorem profile_has_zero_slope_at_substrate (th : ℝ) (hth : 0 < th) :
    deriv (fun xi ↦ cosh (th * xi) / cosh th) 0 = 0 := by
  have hder : HasDerivAt (fun xi ↦ cosh (th * xi) / cosh th) _ 0 :=
    ((hasDerivAt_id' _).const_mul th).cosh.div_const (cosh th)
  rw [hder.deriv]
  norm_num

/-- At the film surface, xi = 1, the profile c/c_s = cosh(th·xi)/cosh(th) equals 1. -/
theorem profile_equals_one_at_surface (th : ℝ) (hth : 0 < th) :
    cosh (th * 1) / cosh th = 1 := by
  field_simp

/-- For positive a and y, the logarithmic slope y·d ln(1 + a·y)/dy of the relative conductance against the scaled surface concentration equals a·y/(1 + a·y), that is, S/(1 + S). -/
theorem log_log_slope_of_conductance (y a : ℝ) (hy : 0 < y) (ha : 0 < a) :
    y * deriv (fun y ↦ log (1 + a * y)) y = a * y / (1 + a * y) := by
  have hder : HasDerivAt (fun y ↦ log (1 + a * y)) _ y :=
    (((hasDerivAt_id' _).const_mul a).const_add 1).log (by positivity)
  rw [hder.deriv]
  ring

/-- For positive th and Gs, the scaled response S/(b·c∞), written as tanh(th)/th divided by 1 + Gs·tanh(th), equals 1/(th·(coth(th) + Gs)). -/
theorem response_with_gas_side_transfer_in_coth_form (th Gs : ℝ) (hth : 0 < th) (hGs : 0 < Gs) :
    tanh th / th / (1 + Gs * tanh th) = 1 / (th * (cosh th / sinh th + Gs)) := by
  rw [Real.tanh_eq_sinh_div_cosh]
  field_simp

end DiffusionAndReactionInAPorous
